import Mathlib

/-!
# Temperature rise of a current-carrying wire with side cooling and ends at ambient temperature

A wire of length Ls, cross-section A, constant resistivity ρ and constant thermal conductivity k carries a steady current I, generating heat qs = I²ρ/A per length. Its temperature rise θ above the surroundings is uniform over each section. The side loses gs·θ per length, with gs constant. With xs the position measured from the middle and Ks = kA, the premises are Ks·θ″ − gs·θ + qs = 0 and θ(±Ls/2) = 0; primes denote derivatives with respect to xs.

The solutions are taken as given. With side cooling, θ = (qs/gs)(1 − cosh(xs/ls)/cosh(us)), where ls = √(Ks/gs) is the thermal decay length and us = Ls/(2·ls). With an insulated side (gs = 0), θ = qs(Ls²/4 − xs²)/(2·Ks). Neglecting axial conduction in the side-cooled wire gives the estimate qs/gs. The variable ts is positive and dimensionless.
-/

open Real

namespace TemperatureRiseOfACurrentCarrying

/-- The temperature rise of the side-cooled wire is zero at the end xs = Ls/2. -/
theorem side_cooled_rise_vanishes_at_end (ls Ls qs gs : ℝ) (hls : 0 < ls) (hLs : 0 < Ls) (hqs : 0 < qs) (hgs : 0 < gs) :
    qs / gs * (1 - cosh (Ls / 2 / ls) / cosh (Ls / (2 * ls))) = 0 := by
  field_simp
  ring

/-- At the middle of the wire, the parabolic profile for an insulated side takes the value qs·Ls²/(8·Ks). -/
theorem insulated_mid_wire_rise (Ls qs Ks : ℝ) (hLs : 0 < Ls) (hqs : 0 < qs) (hKs : 0 < Ks) :
    qs * (Ls ^ 2 / 4 - 0 ^ 2) / (2 * Ks) = qs * Ls ^ 2 / (8 * Ks) := by
  ring

/-- At the middle of the wire, the side-cooled profile takes the value (qs/gs)(1 − sech(Ls/(2·ls))). -/
theorem side_cooled_mid_wire_rise (ls Ls qs gs : ℝ) (hls : 0 < ls) (hLs : 0 < Ls) (hqs : 0 < qs) (hgs : 0 < gs) :
    qs / gs * (1 - cosh (0 / ls) / cosh (Ls / (2 * ls))) = qs / gs * (1 - 1 / cosh (Ls / (2 * ls))) := by
  norm_num

/-- For ts > 0, the derivative of 1 − sech(ts) with respect to ts is sech(ts)·tanh(ts). -/
theorem deriv_one_sub_sech (ts : ℝ) (hts : 0 < ts) :
    deriv (fun ts ↦ 1 - 1 / cosh ts) ts = tanh ts / cosh ts := by
  have hder : HasDerivAt (fun ts ↦ 1 - 1 / cosh ts) _ ts :=
    ((hasDerivAt_const _ 1).fun_div (hasDerivAt_id' _).cosh (by positivity)).const_sub 1
  rw [hder.deriv]
  simp only [Real.sinh_eq, Real.cosh_eq, Real.tanh_eq_sinh_div_cosh]
  field_simp
  ring

/-- For the side-cooled profile, the heat flow through the two ends, written as −2·gs·ls²·θ′(Ls/2) with gs·ls² standing for kA, equals 2·qs·ls·tanh(Ls/(2·ls)). -/
theorem heat_flow_through_both_ends (ls Ls qs gs : ℝ) (hls : 0 < ls) (hLs : 0 < Ls) (hqs : 0 < qs) (hgs : 0 < gs) :
    (-2) * gs * ls ^ 2 * deriv (fun xs ↦ qs / gs * (1 - cosh (xs / ls) / cosh (Ls / (2 * ls)))) (Ls / 2) = 2 * qs * ls * tanh (Ls / (2 * ls)) := by
  have hder : HasDerivAt (fun xs ↦ qs / gs * (1 - cosh (xs / ls) / cosh (Ls / (2 * ls)))) _ (Ls / 2) :=
    ((((hasDerivAt_id' _).div_const ls).cosh.div_const (cosh (Ls / (2 * ls)))).const_sub 1).const_mul (qs / gs)
  rw [hder.deriv]
  rw [Real.tanh_eq_sinh_div_cosh]
  field_simp

/-- For us > 0, the relative overestimate of the mid-wire rise from neglecting axial conduction, written as 1/(1 − sech(us)) − 1, equals 1/(cosh(us) − 1). -/
theorem relative_overestimate_without_axial_conduction (us : ℝ) (hus : 0 < us) (hne : 1 - 1 / cosh us ≠ 0) (hne1 : cosh us - 1 ≠ 0) :
    1 / (1 - 1 / cosh us) - 1 = 1 / (cosh us - 1) := by
  field_simp
  ring

end TemperatureRiseOfACurrentCarrying
